import Mathlib

/-!
# Sampling error when two of three SF₆ oxidizers are tested

Three oxidizers each receive the same mass of SF₆ and destroy or remove fixed positive fractions of it, the efficiencies x1, x2, x3. Two units are tested without measurement error, each pair being equally probable, and their mean is assigned to the fleet.

xm is the fleet's mean efficiency, Qx the sum of squared deviations from it, and Sx2 = Qx/2 the fleet variance. pairs sums the squared efficiency differences over the three pairs. xb1, xb2, xb3 are the sample means with unit 1, 2, 3 left out, and Vx is their mean square error. t1 and t3 are the sample variances (divisor 1) with unit 1 or 3 left out. In units of one oxidizer's input, Mx is the fleet's SF₆ emission and 3(1 − xb1), etc., are its estimates; rx2 is their mean square error divided by Mx².
-/

open Real

namespace SamplingErrorWhenTwoOfThree

/-- When unit 1 is left out, the error of the sample mean is minus half the deviation of unit 1 from the fleet mean. -/
theorem sample_error_eq_neg_half_omitted_deviation (x1 x2 x3 xb1 xm : ℝ) (hx1 : 0 < x1) (hx2 : 0 < x2) (hx3 : 0 < x3)
    (exb1 : xb1 = (x2 + x3) / 2) (exm : xm = (x1 + x2 + x3) / 3) :
    xb1 - xm = (-(x1 - xm)) / 2 := by
  subst exm exb1
  ring

/-- The average of the three sample means equals the mean efficiency of the fleet. -/
theorem sample_mean_unbiased (x1 x2 x3 xb1 xb2 xb3 xm : ℝ) (hx1 : 0 < x1) (hx2 : 0 < x2) (hx3 : 0 < x3)
    (exb1 : xb1 = (x2 + x3) / 2) (exb2 : xb2 = (x1 + x3) / 2) (exb3 : xb3 = (x1 + x2) / 2)
    (exm : xm = (x1 + x2 + x3) / 3) :
    (xb1 + xb2 + xb3) / 3 = xm := by
  subst exm exb3 exb2 exb1
  ring

/-- The variance of the sample mean over the three samples is one twelfth of the sum of squared deviations of the efficiencies from the fleet mean. -/
theorem variance_of_mean_eq_sum_sq_deviations_div_twelve (x1 x2 x3 xm Qx xb1 xb2 xb3 Vx : ℝ) (hx1 : 0 < x1) (hx2 : 0 < x2) (hx3 : 0 < x3)
    (exm : xm = (x1 + x2 + x3) / 3)
    (eQx : Qx = (x1 - xm) ^ 2 + (x2 - xm) ^ 2 + (x3 - xm) ^ 2) (exb1 : xb1 = (x2 + x3) / 2)
    (exb2 : xb2 = (x1 + x3) / 2) (exb3 : xb3 = (x1 + x2) / 2)
    (eVx : Vx = ((xb1 - xm) ^ 2 + (xb2 - xm) ^ 2 + (xb3 - xm) ^ 2) / 3) :
    Vx = Qx / 12 := by
  subst eVx exb3 exb2 exb1 eQx exm
  ring

/-- The squared efficiency differences of the three pairs add up to three times the sum of squared deviations from the fleet mean. -/
theorem sum_sq_pair_differences_eq_three_sum_sq_deviations (x1 x2 x3 xm Qx pairs : ℝ) (hx1 : 0 < x1) (hx2 : 0 < x2) (hx3 : 0 < x3)
    (exm : xm = (x1 + x2 + x3) / 3)
    (eQx : Qx = (x1 - xm) ^ 2 + (x2 - xm) ^ 2 + (x3 - xm) ^ 2)
    (epairs : pairs = (x1 - x2) ^ 2 + (x1 - x3) ^ 2 + (x2 - x3) ^ 2) :
    pairs = 3 * Qx := by
  subst epairs eQx exm
  ring

/-- The variance of the sample mean is the sum of the squared efficiency differences of the three pairs, divided by 36. -/
theorem variance_of_mean_from_pair_differences (x1 x2 x3 xb1 xb2 xb3 xm Vx pairs : ℝ) (hx1 : 0 < x1) (hx2 : 0 < x2) (hx3 : 0 < x3)
    (exb1 : xb1 = (x2 + x3) / 2) (exb2 : xb2 = (x1 + x3) / 2) (exb3 : xb3 = (x1 + x2) / 2)
    (exm : xm = (x1 + x2 + x3) / 3)
    (eVx : Vx = ((xb1 - xm) ^ 2 + (xb2 - xm) ^ 2 + (xb3 - xm) ^ 2) / 3)
    (epairs : pairs = (x1 - x2) ^ 2 + (x1 - x3) ^ 2 + (x2 - x3) ^ 2) :
    Vx = pairs / 36 := by
  subst epairs eVx exm exb3 exb2 exb1
  ring

/-- When units 2 and 3 are tested, the sample variance is half the squared difference of their efficiencies. -/
theorem sample_variance_eq_half_sq_difference (x2 x3 xb1 t1 : ℝ) (hx2 : 0 < x2) (hx3 : 0 < x3) (exb1 : xb1 = (x2 + x3) / 2)
    (et1 : t1 = (x2 - xb1) ^ 2 + (x3 - xb1) ^ 2) :
    t1 = (x2 - x3) ^ 2 / 2 := by
  subst et1 exb1
  ring

/-- When unit 1 is left out, the sample variance equals the fleet's sum of squared deviations minus 3/2 times the squared deviation of unit 1. -/
theorem sample_variance_from_omitted_deviation (x1 x2 x3 xm Qx xb1 t1 : ℝ) (hx1 : 0 < x1) (hx2 : 0 < x2) (hx3 : 0 < x3)
    (exm : xm = (x1 + x2 + x3) / 3)
    (eQx : Qx = (x1 - xm) ^ 2 + (x2 - xm) ^ 2 + (x3 - xm) ^ 2) (exb1 : xb1 = (x2 + x3) / 2)
    (et1 : t1 = (x2 - xb1) ^ 2 + (x3 - xb1) ^ 2) :
    t1 = Qx - 3 * (x1 - xm) ^ 2 / 2 := by
  subst et1 exb1 eQx exm
  ring

/-- When unit 1 is left out, the estimated variance of the sample mean, t1/6, and the squared error of that mean add up to twice the true variance Vx. -/
theorem estimated_variance_add_sq_error_omitting_unit_one (x1 x2 x3 xb1 xb2 xb3 xm Vx t1 : ℝ) (hx1 : 0 < x1) (hx2 : 0 < x2) (hx3 : 0 < x3)
    (exb1 : xb1 = (x2 + x3) / 2) (exb2 : xb2 = (x1 + x3) / 2) (exb3 : xb3 = (x1 + x2) / 2)
    (exm : xm = (x1 + x2 + x3) / 3)
    (eVx : Vx = ((xb1 - xm) ^ 2 + (xb2 - xm) ^ 2 + (xb3 - xm) ^ 2) / 3)
    (et1 : t1 = (x2 - xb1) ^ 2 + (x3 - xb1) ^ 2) :
    t1 / 6 + (xb1 - xm) ^ 2 = 2 * Vx := by
  subst et1 eVx exm exb3 exb2 exb1
  ring

/-- When unit 3 is left out, the estimated variance of the sample mean, t3/6, and the squared error of that mean add up to twice the true variance Vx. -/
theorem estimated_variance_add_sq_error_omitting_unit_three (x1 x2 x3 xb1 xb2 xb3 xm Vx t3 : ℝ) (hx1 : 0 < x1) (hx2 : 0 < x2) (hx3 : 0 < x3)
    (exb1 : xb1 = (x2 + x3) / 2) (exb2 : xb2 = (x1 + x3) / 2) (exb3 : xb3 = (x1 + x2) / 2)
    (exm : xm = (x1 + x2 + x3) / 3)
    (eVx : Vx = ((xb1 - xm) ^ 2 + (xb2 - xm) ^ 2 + (xb3 - xm) ^ 2) / 3)
    (et3 : t3 = (x1 - xb3) ^ 2 + (x2 - xb3) ^ 2) :
    t3 / 6 + (xb3 - xm) ^ 2 = 2 * Vx := by
  subst et3 eVx exm exb3 exb2 exb1
  ring

/-- For nonzero emission, the squared relative standard error of the estimated emission is the variance of the sample mean divided by the square of the mean surviving fraction 1 − xm. -/
theorem emission_sq_relative_error_from_variance_of_mean (x1 x2 x3 xb1 xb2 xb3 xm Vx Mx rx2 : ℝ) (hx1 : 0 < x1) (hx2 : 0 < x2) (hx3 : 0 < x3)
    (hne : 3 * Mx ^ 2 ≠ 0) (hne1 : (1 - xm) ^ 2 ≠ 0) (exb1 : xb1 = (x2 + x3) / 2)
    (exb2 : xb2 = (x1 + x3) / 2) (exb3 : xb3 = (x1 + x2) / 2) (exm : xm = (x1 + x2 + x3) / 3)
    (eVx : Vx = ((xb1 - xm) ^ 2 + (xb2 - xm) ^ 2 + (xb3 - xm) ^ 2) / 3)
    (eMx : Mx = 1 - x1 + (1 - x2) + (1 - x3))
    (erx2 : rx2 = ((3 * (1 - xb1) - Mx) ^ 2 + (3 * (1 - xb2) - Mx) ^ 2 + (3 * (1 - xb3) - Mx) ^ 2) / (3 * Mx ^ 2)) :
    rx2 = Vx / (1 - xm) ^ 2 := by
  subst erx2 eMx eVx exm exb3 exb2 exb1
  field_simp
  ring

/-- For nonzero emission, the squared relative standard error of the estimated emission is the fleet variance divided by six times the square of the mean surviving fraction 1 − xm. -/
theorem emission_sq_relative_error_from_fleet_variance (x1 x2 x3 xm Qx Sx2 Mx xb1 xb2 xb3 rx2 : ℝ) (hx1 : 0 < x1) (hx2 : 0 < x2) (hx3 : 0 < x3)
    (hne : 3 * Mx ^ 2 ≠ 0) (hne1 : 6 * (1 - xm) ^ 2 ≠ 0) (exm : xm = (x1 + x2 + x3) / 3)
    (eQx : Qx = (x1 - xm) ^ 2 + (x2 - xm) ^ 2 + (x3 - xm) ^ 2) (eSx2 : Sx2 = Qx / 2)
    (eMx : Mx = 1 - x1 + (1 - x2) + (1 - x3)) (exb1 : xb1 = (x2 + x3) / 2)
    (exb2 : xb2 = (x1 + x3) / 2) (exb3 : xb3 = (x1 + x2) / 2)
    (erx2 : rx2 = ((3 * (1 - xb1) - Mx) ^ 2 + (3 * (1 - xb2) - Mx) ^ 2 + (3 * (1 - xb3) - Mx) ^ 2) / (3 * Mx ^ 2)) :
    rx2 = Sx2 / (6 * (1 - xm) ^ 2) := by
  subst erx2 exb3 exb2 exb1 eMx eSx2 eQx exm
  field_simp
  ring

/-- With two of three units tested, the variance of the sample mean is the fleet variance divided by the sample size 2, multiplied by the untested fraction 1 − 2/3. -/
theorem variance_of_mean_with_finite_population_correction (x1 x2 x3 xm Qx Sx2 xb1 xb2 xb3 Vx : ℝ) (hx1 : 0 < x1) (hx2 : 0 < x2) (hx3 : 0 < x3)
    (exm : xm = (x1 + x2 + x3) / 3)
    (eQx : Qx = (x1 - xm) ^ 2 + (x2 - xm) ^ 2 + (x3 - xm) ^ 2) (eSx2 : Sx2 = Qx / 2)
    (exb1 : xb1 = (x2 + x3) / 2) (exb2 : xb2 = (x1 + x3) / 2) (exb3 : xb3 = (x1 + x2) / 2)
    (eVx : Vx = ((xb1 - xm) ^ 2 + (xb2 - xm) ^ 2 + (xb3 - xm) ^ 2) / 3) :
    Vx = (1 - 2 / 3) * Sx2 / 2 := by
  subst eVx exb3 exb2 exb1 eSx2 eQx exm
  ring

end SamplingErrorWhenTwoOfThree
